import Mathlib

/-!
# Temperature and volume of a model fluid at constant internal energy

One mole of a model fluid has the volume V = b1 + w and, at temperature T, the Helmholtz energy F = −g1·T·ln w − a1/V − c1·T·ln T. The reference volume and reference temperature in the logarithms are set to 1. Here b1 is the constant subtracted from V in the logarithm, w = V − b1 is the remaining volume, g1 is the gas constant, a1 is the coefficient in the energy term −a1/V, and c1 is the heat capacity at constant volume. The entropy is S = −∂F/∂T at constant volume, and the internal energy is U = F + T·S. The symbol u0 is a fixed, positive value of U, and tline is the temperature (u0 + a1/V)/c1. Since b1 is constant, a derivative with respect to w is also one with respect to V.
-/

open Real

namespace TemperatureAndVolumeOfAModel

/-- At the temperature (u0 + a1/V)/c1, the internal energy F + T·S obtained from the Helmholtz energy of the model fluid equals u0. -/
theorem internal_energy_eq_u0_at_tline (w a1 b1 g1 c1 u0 tline : ℝ) (hw : 0 < w) (ha1 : 0 < a1) (hb1 : 0 < b1) (hg1 : 0 < g1)
    (hc1 : 0 < c1) (hu0 : 0 < u0) (etline : tline = (u0 + a1 / (b1 + w)) / c1) :
    (-g1) * tline * log w - a1 / (b1 + w) - c1 * tline * log tline + tline * (-deriv (fun tv ↦ (-g1) * tv * log w - a1 / (b1 + w) - c1 * tv * log tv) tline) = u0 := by
  subst etline
  have hder : HasDerivAt (fun tv ↦ (-g1) * tv * log w - a1 / (b1 + w) - c1 * tv * log tv) _ ((u0 + a1 / (b1 + w)) / c1) :=
    ((((hasDerivAt_id' _).const_mul (-g1)).mul_const (log w)).sub_const (a1 / (b1 + w))).fun_sub (((hasDerivAt_id' _).const_mul c1).fun_mul ((hasDerivAt_id' _).log (by positivity)))
  rw [hder.deriv]
  field_simp
  ring

/-- Along the curve T = (u0 + a1/V)/c1 with u0 fixed, the derivative of temperature with respect to volume is −a1/(c1·V²). -/
theorem deriv_temperature_wrt_volume_at_fixed_internal_energy (w a1 b1 c1 u0 : ℝ) (hw : 0 < w) (ha1 : 0 < a1) (hb1 : 0 < b1) (hc1 : 0 < c1)
    (hu0 : 0 < u0) :
    deriv (fun w ↦ (u0 + a1 / (b1 + w)) / c1) w = (-a1) / (c1 * (b1 + w) ^ 2) := by
  have hder : HasDerivAt (fun w ↦ (u0 + a1 / (b1 + w)) / c1) _ w :=
    (((hasDerivAt_const _ a1).fun_div ((hasDerivAt_id' _).const_add b1) (by positivity)).const_add u0).div_const c1
  rw [hder.deriv]
  field_simp
  ring

end TemperatureAndVolumeOfAModel
